import Mathlib

/-!
# One-loop flow of the Kondo couplings between the Sp(N) and SU(N) models

An impurity with one fermion in Nn states couples to a flat, half-filled band (density of states ρ per component) through the exchange K = JX + J′Y. X and Y sum generator⊗generator over the time-reversal-odd and the traceless even generators, respectively. The couplings g = ρJ and gp = ρJ′ are taken positive and small. Up to constants, X = (P−Q)/2, Y = (P+Q)/2 and ρK = pp·P + qq·Q, where P swaps the impurity and electron states and Q is Nn times the singlet projector. The cutoff D is lowered from D₀, with ℓ = ln(D₀/D). The one-loop flow is taken as a premise: up to a constant, d(ρK)/dℓ = (Nn·pp² − 2·pp·qq)P − (Nn·qq² − 2·pp·qq)Q. For Nn = 4, fg and fgp denote the rates dg/dℓ and d(gp)/dℓ.
-/

open Real

namespace OneLoopFlowOfTheKondo

/-- With pp = (g + gp)/2 and qq = (gp − g)/2, the coefficient of X in the one-loop flow, (Nn·pp² − 2·pp·qq) + (Nn·qq² − 2·pp·qq), equals (Nn/2 + 1)·g² + (Nn/2 − 1)·gp². -/
theorem odd_coupling_flow_rate (g gp Nn pp qq : ℝ) (hg : 0 < g) (hgp : 0 < gp) (hNn : 0 < Nn) (epp : pp = (g + gp) / 2)
    (eqq : qq = (gp - g) / 2) :
    Nn * pp ^ 2 - 2 * pp * qq + (Nn * qq ^ 2 - 2 * pp * qq) = (Nn / 2 + 1) * g ^ 2 + (Nn / 2 - 1) * gp ^ 2 := by
  subst eqq epp
  ring

/-- With pp = (g + gp)/2 and qq = (gp − g)/2, the coefficient of Y in the one-loop flow, (Nn·pp² − 2·pp·qq) − (Nn·qq² − 2·pp·qq), equals Nn·g·gp. -/
theorem even_coupling_flow_rate (g gp Nn pp qq : ℝ) (hg : 0 < g) (hgp : 0 < gp) (hNn : 0 < Nn) (epp : pp = (g + gp) / 2)
    (eqq : qq = (gp - g) / 2) :
    Nn * pp ^ 2 - 2 * pp * qq - (Nn * qq ^ 2 - 2 * pp * qq) = Nn * g * gp := by
  subst eqq epp
  ring

/-- For four states, with fg = 3g² + gp² and fgp = 4·g·gp, the chain-rule derivative of the ratio r = gp/g along the flow equals g·r·(1 − r²). -/
theorem quartet_coupling_ratio_flow_rate (g gp fg fgp : ℝ) (hg : 0 < g) (hgp : 0 < gp)
    (efg : fg = (4 / 2 + 1) * g ^ 2 + (4 / 2 - 1) * gp ^ 2) (efgp : fgp = 4 * g * gp) :
    deriv (fun g ↦ gp / g) g * fg + deriv (fun gp ↦ gp / g) gp * fgp = g * (gp / g) * (1 - (gp / g) ^ 2) := by
  subst efgp efg
  have hder1 : HasDerivAt (fun g ↦ gp / g) _ g :=
    (hasDerivAt_const _ gp).fun_div (hasDerivAt_id' _) (by positivity)
  have hder2 : HasDerivAt (fun gp ↦ gp / g) _ gp :=
    (hasDerivAt_id' _).div_const g
  rw [hder1.deriv, hder2.deriv]
  field_simp
  ring

/-- For four states, with fg = 3g² + gp² and fgp = 4·g·gp, the chain-rule derivative of L = (g + 2·gp)/(3(g + gp)²) along the flow equals −1. -/
theorem quartet_coupling_function_decreases_at_unit_rate (g gp fg fgp : ℝ) (hg : 0 < g) (hgp : 0 < gp)
    (efg : fg = (4 / 2 + 1) * g ^ 2 + (4 / 2 - 1) * gp ^ 2) (efgp : fgp = 4 * g * gp) :
    deriv (fun g ↦ (g + 2 * gp) / (3 * (g + gp) ^ 2)) g * fg + deriv (fun gp ↦ (g + 2 * gp) / (3 * (g + gp) ^ 2)) gp * fgp = -1 := by
  subst efgp efg
  have hder1 : HasDerivAt (fun g ↦ (g + 2 * gp) / (3 * (g + gp) ^ 2)) _ g :=
    ((hasDerivAt_id' _).add_const (2 * gp)).fun_div ((((hasDerivAt_id' _).add_const gp).fun_pow 2).const_mul 3) (by positivity)
  have hder2 : HasDerivAt (fun gp ↦ (g + 2 * gp) / (3 * (g + gp) ^ 2)) _ gp :=
    (((hasDerivAt_id' _).const_mul 2).const_add g).fun_div ((((hasDerivAt_id' _).const_add g).fun_pow 2).const_mul 3) (by positivity)
  rw [hder1.deriv, hder2.deriv]
  field_simp
  ring

end OneLoopFlowOfTheKondo
